import Mathlib

/-!
# Gas-supply limit for the hydrogen reduction of an oxide

Hydrogen reduces an oxide, MνO + H₂ → νM + H₂O, at uniform temperature and pressure, with pure solids and a steady ideal-gas stream. Ks is the equilibrium constant per oxygen atom; xₑ = Ks/(1+Ks) is the equilibrium water fraction. Fractions exclude inert carrier: xs is the local water fraction, ys that of the feed. FH and FW are the molar H₂ and H₂O feed flows, Fs their sum; Ps is the sum of both partial pressures. With dl = xₑ − ys > 0, the gas supply limits the oxygen removal rate to Fs·dl. The assumed oxygen flux is kf·(p(H₂) − p(H₂O)/Ks), with rate constant kf; kap = kf·Ps/xₑ. A film of area As initially holds sg moles of oxygen per unit area. In plug flow, Sa is the film area the gas has passed, and ts is the time since reduction began.
-/

open Real

namespace GasSupplyLimitForTheHydrogen

/-- At the water fraction xₑ = Ks/(1 + Ks), the water-to-hydrogen ratio xₑ/(1 − xₑ) divided by the equilibrium constant equals 1. -/
theorem reaction_quotient_over_constant_eq_one_at_equilibrium (Ks : ℝ) (hKs : 0 < Ks) (hne : Ks * (1 - Ks / (1 + Ks)) ≠ 0) :
    Ks / (1 + Ks) / (Ks * (1 - Ks / (1 + Ks))) = 1 := by
  field_simp
  ring

/-- The largest hydrogen utilisation, (xₑ − ys)/(1 − ys), equals 1 − 1/((1 + Ks)(1 − ys)). -/
theorem max_hydrogen_utilisation_eq (Ks ys : ℝ) (hKs : 0 < Ks) (hys : 0 < ys) (hne : 1 - ys ≠ 0)
    (hne1 : (1 + Ks) * (1 - ys) ≠ 0) :
    (Ks / (1 + Ks) - ys) / (1 - ys) = 1 - 1 / ((1 + Ks) * (1 - ys)) := by
  field_simp
  ring

/-- Written with the separate hydrogen and water feed flows, the gas-supply limit (FH + FW)(xₑ − FW/(FH + FW)) equals (Ks·FH − FW)/(1 + Ks). -/
theorem supply_limit_in_feed_flows (Ks FH FW : ℝ) (hKs : 0 < Ks) (hFH : 0 < FH) (hFW : 0 < FW) :
    (FH + FW) * (Ks / (1 + Ks) - FW / (FH + FW)) = (Ks * FH - FW) / (1 + Ks) := by
  field_simp
  ring

/-- At fixed hydrogen feed flow, the derivative of the gas-supply limit with respect to the water feed flow FW is −1/(1 + Ks). -/
theorem supply_limit_deriv_water_feed (Ks FH FW : ℝ) (hKs : 0 < Ks) (hFH : 0 < FH) (hFW : 0 < FW) :
    deriv (fun FW ↦ (FH + FW) * (Ks / (1 + Ks) - FW / (FH + FW))) FW = (-1) / (1 + Ks) := by
  have hder : HasDerivAt (fun FW ↦ (FH + FW) * (Ks / (1 + Ks) - FW / (FH + FW))) _ FW :=
    ((hasDerivAt_id' _).const_add FH).fun_mul (((hasDerivAt_id' _).fun_div ((hasDerivAt_id' _).const_add FH) (by positivity)).const_sub (Ks / (1 + Ks)))
  rw [hder.deriv]
  field_simp
  ring

/-- With partial pressures Ps·(1 − xs) of hydrogen and Ps·xs of water, the assumed oxygen flux equals (kf·Ps/xₑ)(xₑ − xs). -/
theorem flux_proportional_to_distance_from_equilibrium (Ks kf Ps xs : ℝ) (hKs : 0 < Ks) (hkf : 0 < kf) (hPs : 0 < Ps) (hxs : 0 < xs) :
    kf * (Ps * (1 - xs) - Ps * xs / Ks) = kf * Ps / (Ks / (1 + Ks)) * (Ks / (1 + Ks) - xs) := by
  field_simp
  ring

/-- The water fraction x = xₑ − dl·exp(−kap·Sa/Fs) satisfies the plug-flow water balance: Fs·dx/dSa equals kap·dl·exp(−kap·Sa/Fs), which is kap·(xₑ − x). -/
theorem plug_flow_profile_satisfies_water_balance (Ks Fs kap dl Sa : ℝ) (hKs : 0 < Ks) (hFs : 0 < Fs) (hkap : 0 < kap) (hdl : 0 < dl)
    (hSa : 0 < Sa) :
    Fs * deriv (fun Sa ↦ Ks / (1 + Ks) - dl * exp ((-kap) * Sa / Fs)) Sa = kap * dl * exp ((-kap) * Sa / Fs) := by
  have hder : HasDerivAt (fun Sa ↦ Ks / (1 + Ks) - dl * exp ((-kap) * Sa / Fs)) _ Sa :=
    ((((hasDerivAt_id' _).const_mul (-kap)).div_const Fs).exp.const_mul dl).const_sub (Ks / (1 + Ks))
  rw [hder.deriv]
  field_simp

/-- The ratio (1 − ys)/(xₑ − ys) of the gas-supply bound on the clearing time to the stoichiometric bound, minus 1, equals 1/((1 + Ks)(1 − ys) − 1). -/
theorem relative_gap_between_clearing_time_bounds (Ks ys : ℝ) (hKs : 0 < Ks) (hys : 0 < ys) (hne : Ks / (1 + Ks) - ys ≠ 0)
    (hne1 : (1 + Ks) * (1 - ys) - 1 ≠ 0) :
    (1 - ys) / (Ks / (1 + Ks) - ys) - 1 = 1 / ((1 + Ks) * (1 - ys) - 1) := by
  grind

/-- The oxygen inventory sg·As divided by the stirred-chamber rate Fs·dl·Da/(1 + Da), with Damköhler number Da = kap·As/Fs, equals the supply time sg·As/(Fs·dl) plus the surface time sg/(kap·dl). -/
theorem stirred_clearing_time_eq_supply_time_add_surface_time (Fs As kap dl sg : ℝ) (hFs : 0 < Fs) (hAs : 0 < As) (hkap : 0 < kap) (hdl : 0 < dl)
    (hsg : 0 < sg) :
    sg * As / (Fs * dl * (kap * As / Fs) / (1 + kap * As / Fs)) = sg * As / (Fs * dl) + sg / (kap * dl) := by
  field_simp
  ring

/-- For a clearing front at Sf = (Fs·dl/sg)(ts − sg/(kap·dl)), the oxygen profile sg·(1 − exp(−kap·(Sa − Sf)/Fs)) has the time derivative −kap·dl·exp(−kap·(Sa − Sf)/Fs). This is minus the expression for the plug-flow flux beyond the front. -/
theorem moving_front_profile_deriv_eq_neg_flux (Fs kap dl sg Sa ts : ℝ) (hFs : 0 < Fs) (hkap : 0 < kap) (hdl : 0 < dl) (hsg : 0 < sg)
    (hSa : 0 < Sa) (hts : 0 < ts) :
    deriv (fun ts ↦ sg * (1 - exp ((-kap) * (Sa - Fs * dl / sg * (ts - sg / (kap * dl))) / Fs))) ts = (-kap) * dl * exp ((-kap) * (Sa - Fs * dl / sg * (ts - sg / (kap * dl))) / Fs) := by
  have hder : HasDerivAt (fun ts ↦ sg * (1 - exp ((-kap) * (Sa - Fs * dl / sg * (ts - sg / (kap * dl))) / Fs))) _ ts :=
    (((((((hasDerivAt_id' _).sub_const (sg / (kap * dl))).const_mul (Fs * dl / sg)).const_sub Sa).const_mul (-kap)).div_const Fs).exp.const_sub 1).const_mul sg
  rw [hder.deriv]
  field_simp

end GasSupplyLimitForTheHydrogen
